import Mathlib

/-!
# Gas expansion by ammonia cracking in InAlN growth

An InAlN layer grows under an ideal gas at constant total pressure Ps. The feed consists of ammonia and nitrogen, with metal precursors present only in traces. By the time the gas meets the surface, a fraction d of the ammonia has cracked by NH₃ → ½ N₂ + 3/2 H₂, the only source of hydrogen considered. The mole fraction of ammonia in the feed is y, and x = y·Ps is the ammonia input pressure, that is, its partial pressure before cracking. Cracking expands the gas by the factor 1 + y·d = 1 + x·d/Ps. With indium vapour, ammonia, hydrogen and the alloy in equilibrium at the surface, the indium pressure at fixed d, temperature and InN activity is proportional to the square root of x/(1 + x·d/Ps).
-/

open Real

namespace GasExpansionByAmmoniaCrackingIn

/-- For one mole of feed gas, the amounts of nitrogen, ammonia and hydrogen after cracking add up to 1 + y·d moles. -/
theorem total_moles_after_ammonia_cracking (d y : ℝ) (hd : 0 < d) (hy : 0 < y) :
    1 - y + y * (1 - d) + y * d / 2 + 3 * y * d / 2 = 1 + y * d := by
  ring

/-- At fixed cracked fraction d and total pressure Ps, the derivative of x/(1 + x·d/Ps) with respect to the ammonia input pressure x is 1/(1 + x·d/Ps)². -/
theorem deriv_expansion_corrected_ammonia_input_pressure (x Ps d : ℝ) (hx : 0 < x) (hPs : 0 < Ps) (hd : 0 < d) :
    deriv (fun x ↦ x / (1 + x * d / Ps)) x = 1 / (1 + x * d / Ps) ^ 2 := by
  have hder : HasDerivAt (fun x ↦ x / (1 + x * d / Ps)) _ x :=
    (hasDerivAt_id' _).fun_div ((((hasDerivAt_id' _).mul_const d).div_const Ps).const_add 1) (by positivity)
  rw [hder.deriv]
  ring

end GasExpansionByAmmoniaCrackingIn
